import Mathlib

/-!
# Oxygen uptake by a porous copper pellet: two sheets in place of a reacted shell

A porous copper sphere of radius b takes up oxygen, rho moles of O₂ per pellet volume. Oxygen diffuses in steadily with effective diffusivity D from the surface, where its concentration is cs. Reaction is fast and irreversible, and gas stored in the pores is neglected.

One absorbing sheet at radius a holds the concentration at zero there; r is the distance from the centre.

In the continuously reacting pellet, an unreacted core of radius y·b remains after the time tgen. The reacted shell has mean radius mm1 and half-thickness hh1. Two sheets at radii rinn and rout replace it, each with the capacity of a layer of thickness hh1 at its radius. The outer one fills first, then the inner one. sm and sp are rinn/b and rout/b; fm and fp are the filling times of the inner and outer sheet, divided by rho·b²/(6·D·cs).
-/

open Real

namespace OxygenUptakeByAPorousCopper

/-- For the concentration profile cs·(1/a − 1/r)/(1/a − 1/b), the inward diffusive flow through the sphere of radius r is 4π·D·cs/(1/a − 1/b), whatever the value of r. -/
theorem inward_flow_same_at_every_radius (r a b D cs : ℝ) (hr : 0 < r) (ha : 0 < a) (hb : 0 < b) (hD : 0 < D) (hcs : 0 < cs)
    (hne : 1 / a - 1 / b ≠ 0) :
    4 * π * r ^ 2 * D * deriv (fun r ↦ cs * (1 / a - 1 / r) / (1 / a - 1 / b)) r = 4 * π * D * cs / (1 / a - 1 / b) := by
  have hder : HasDerivAt (fun r ↦ cs * (1 / a - 1 / r) / (1 / a - 1 / b)) _ r :=
    ((((hasDerivAt_const _ 1).fun_div (hasDerivAt_id' _) (by positivity)).const_sub (1 / a)).const_mul cs).div_const (1 / a - 1 / b)
  rw [hder.deriv]
  field_simp
  ring

/-- The filling times of the two sheets add up to tgen, the time the continuously reacting pellet takes until its unreacted core has the radius y·b. -/
theorem two_sheet_time_eq_continuous_pellet_time (b D cs rho y hh1 mm1 rinn rout tgen : ℝ) (hb : 0 < b) (hD : 0 < D) (hcs : 0 < cs)
    (hrho : 0 < rho) (hy : 0 < y) (ehh1 : hh1 = (1 - y) * b / 2)
    (emm1 : mm1 = (1 + y) * b / 2) (erinn : rinn = mm1 - hh1 / √3)
    (erout : rout = mm1 + hh1 / √3)
    (etgen : tgen = rho * b ^ 2 / (6 * D * cs) * (1 - 3 * y ^ 2 + 2 * y ^ 3)) :
    rho * hh1 / (D * cs) * (rout - rout ^ 2 / b + rinn - rinn ^ 2 / b) = tgen := by
  subst etgen erout erinn emm1 ehh1
  grind

/-- In units of rho·b²/(6·D·cs), the filling times of the outer and inner sheet add up to 1 − 3y² + 2y³. -/
theorem sum_of_scaled_filling_times (y sm fm sp fp : ℝ) (hy : 0 < y) (esm : sm = (1 + y) / 2 - (1 - y) / (2 * √3))
    (efm : fm = 3 * (1 - y) * sm * (1 - sm)) (esp : sp = (1 + y) / 2 + (1 - y) / (2 * √3))
    (efp : fp = 3 * (1 - y) * sp * (1 - sp)) :
    fp + fm = 1 - 3 * y ^ 2 + 2 * y ^ 3 := by
  subst efp esp efm esm
  grind

end OxygenUptakeByAPorousCopper
